import Mathlib

/-!
# Signal slope of a three-transistor pixel with a square photodiode

A photodiode is connected directly to the gate of a source follower. After reset, the photocurrent discharges the floating node. The photocurrent per unit diode area, jj, is uniform, and dark current is zero. The diode is a square of side x, with capacitance u per area and v per perimeter length. The gate and wiring capacitance w is independent of the diode's size and shape. All these quantities are positive, and the capacitances are independent of voltage.

The total capacitance is Cx = u·x² + 4·v·x + w, with area share u·x²/Cx, perimeter share 4·v·x/Cx and gate and wiring share w/Cx. Charge balance gives the signal slope, the magnitude of dV/dt at the node, as Sx = jj·x²/Cx. The positive factor k scales the side, and y is one side of a rectangle with the same area x².
-/

open Real

namespace SignalSlopeOfAThreeTransistor

/-- The derivative of the signal slope with respect to the side x of the square diode is 2·jj·x·(2·v·x + w)/Cx². -/
theorem slope_derivative_with_respect_to_side (jj x u v w Cx : ℝ) (hjj : 0 < jj) (hx : 0 < x) (hu : 0 < u) (hv : 0 < v) (hw : 0 < w)
    (eCx : Cx = u * x ^ 2 + 4 * v * x + w) :
    deriv (fun x ↦ jj * x ^ 2 / (u * x ^ 2 + 4 * v * x + w)) x = 2 * jj * x * (2 * v * x + w) / Cx ^ 2 := by
  subst eCx
  have hder : HasDerivAt (fun x ↦ jj * x ^ 2 / (u * x ^ 2 + 4 * v * x + w)) _ x :=
    (((hasDerivAt_id' _).fun_pow 2).const_mul jj).fun_div (((((hasDerivAt_id' _).fun_pow 2).const_mul u).fun_add ((hasDerivAt_id' _).const_mul (4 * v))).add_const w) (by positivity)
  rw [hder.deriv]
  ring

/-- Multiplying the side by k multiplies the signal slope by k²/(f_a·k² + f_p·k + f_g), where f_a, f_p and f_g are the area, perimeter, and gate and wiring shares of the capacitance before the change. -/
theorem slope_ratio_for_scaled_side (jj x u v w k Cx Sx : ℝ) (hjj : 0 < jj) (hx : 0 < x) (hu : 0 < u) (hv : 0 < v)
    (hw : 0 < w) (hk : 0 < k) (eCx : Cx = u * x ^ 2 + 4 * v * x + w)
    (eSx : Sx = jj * x ^ 2 / Cx) :
    jj * (k * x) ^ 2 / (u * (k * x) ^ 2 + 4 * v * (k * x) + w) / Sx = k ^ 2 / (u * x ^ 2 / Cx * k ^ 2 + 4 * v * x / Cx * k + w / Cx) := by
  subst eSx eCx
  field_simp

/-- Doubling the capacitance per area u multiplies the signal slope by 1/(1 + f_a), where f_a = u·x²/Cx is the area share before the change. -/
theorem slope_ratio_for_doubled_area_capacitance (jj x u v w Cx Sx : ℝ) (hjj : 0 < jj) (hx : 0 < x) (hu : 0 < u) (hv : 0 < v) (hw : 0 < w)
    (eCx : Cx = u * x ^ 2 + 4 * v * x + w) (eSx : Sx = jj * x ^ 2 / Cx) :
    jj * x ^ 2 / (2 * u * x ^ 2 + 4 * v * x + w) / Sx = 1 / (1 + u * x ^ 2 / Cx) := by
  subst eSx eCx
  field_simp
  ring

/-- The perimeter of a rectangle with sides y and x²/y, minus that of the square of side x with the same area, equals 2·(y − x)²/y. -/
theorem perimeter_excess_of_equal_area_rectangle (x y : ℝ) (hx : 0 < x) (hy : 0 < y) :
    2 * (y + x ^ 2 / y) - 4 * x = 2 * (y - x) ^ 2 / y := by
  field_simp
  ring

/-- The logarithmic response of the signal slope to the side, x times the derivative of ln Sx with respect to x, equals twice the gate and wiring share plus the perimeter share. -/
theorem logarithmic_response_of_slope_to_side (jj x u v w Cx : ℝ) (hjj : 0 < jj) (hx : 0 < x) (hu : 0 < u) (hv : 0 < v) (hw : 0 < w)
    (eCx : Cx = u * x ^ 2 + 4 * v * x + w) :
    x * deriv (fun x ↦ log (jj * x ^ 2 / (u * x ^ 2 + 4 * v * x + w))) x = 2 * w / Cx + 4 * v * x / Cx := by
  subst eCx
  have hder : HasDerivAt (fun x ↦ log (jj * x ^ 2 / (u * x ^ 2 + 4 * v * x + w))) _ x :=
    ((((hasDerivAt_id' _).fun_pow 2).const_mul jj).fun_div (((((hasDerivAt_id' _).fun_pow 2).const_mul u).fun_add ((hasDerivAt_id' _).const_mul (4 * v))).add_const w) (by positivity)).log (by positivity)
  rw [hder.deriv]
  field_simp
  ring

end SignalSlopeOfAThreeTransistor
